import Mathlib

/-!
# Film stress and wafer curvature during equilibrium misfit relaxation

A thin misfitting film grows on a thick, unclamped substrate at constant temperature. Beyond the critical thickness tc, its misfit dislocations stay in equilibrium with the film stress. The premises are linear elasticity, a curvature proportional to the film force per width, and a dislocation energy per length Kx·(ln(t/b) + 1) that does not depend on the dislocation spacing.

Here t is the film thickness, b the dislocation core length, and Kx the energy per length that multiplies the bracket. The in-plane edge component of the Burgers vector, perpendicular to the dislocation line, is bp, and sig is the film stress, positive in compression. The curvatures ka and kb are read at the film thicknesses ha and hb, both beyond tc.
-/

open Real

namespace FilmStressAndWaferCurvatureDuring

/-- The residual elastic strain is proportional to (ln(t/b) + 1)/t. The derivative of this factor with respect to the film thickness t is −ln(t/b)/t². -/
theorem deriv_relaxed_strain_factor (t b : ℝ) (ht : 0 < t) (hb : 0 < b) :
    deriv (fun t ↦ (log (t / b) + 1) / t) t = (-log (t / b)) / t ^ 2 := by
  have hder : HasDerivAt (fun t ↦ (log (t / b) + 1) / t) _ t :=
    ((((hasDerivAt_id' _).div_const b).log (by positivity)).add_const 1).fun_div (hasDerivAt_id' _) (by positivity)
  rw [hder.deriv]
  field_simp
  ring

/-- The logarithmic law for the curvature relative to its value at the critical thickness tc has, at tc, the slope 1/(tc·(ln(tc/b) + 1)) with respect to film thickness. -/
theorem relaxed_curvature_ratio_slope_at_critical_thickness (b tc : ℝ) (hb : 0 < b) (htc : 0 < tc) (hne : log (tc / b) + 1 ≠ 0)
    (hne1 : tc * (log (tc / b) + 1) ≠ 0) :
    deriv (fun t ↦ (log (t / b) + 1) / (log (tc / b) + 1)) tc = 1 / (tc * (log (tc / b) + 1)) := by
  have hder : HasDerivAt (fun t ↦ (log (t / b) + 1) / (log (tc / b) + 1)) _ tc :=
    ((((hasDerivAt_id' _).div_const b).log (by positivity)).add_const 1).div_const (log (tc / b) + 1)
  rw [hder.deriv]
  field_simp

/-- For the equilibrium film stress sig, the growth rate of the film force per width with thickness, written as the stress plus t times its derivative with respect to t, equals Kx/(bp·t). -/
theorem film_force_growth_rate (t b Kx bp sig : ℝ) (ht : 0 < t) (hb : 0 < b) (hKx : 0 < Kx) (hbp : 0 < bp)
    (esig : sig = Kx * (log (t / b) + 1) / (bp * t)) :
    sig + t * deriv (fun t ↦ Kx * (log (t / b) + 1) / (bp * t)) t = Kx / (bp * t) := by
  subst esig
  have hder : HasDerivAt (fun t ↦ Kx * (log (t / b) + 1) / (bp * t)) _ t :=
    (((((hasDerivAt_id' _).div_const b).log (by positivity)).add_const 1).const_mul Kx).fun_div ((hasDerivAt_id' _).const_mul bp) (by positivity)
  rw [hder.deriv]
  field_simp
  ring

/-- The logarithm of the core length inferred from two curvature readings is differentiated with respect to the second curvature kb and multiplied by kb. The result is ka·kb·ln(hb/ha)/(kb − ka)². -/
theorem log_core_length_sensitivity_to_second_curvature (ha hb ka kb : ℝ) (hha : 0 < ha) (hhb : 0 < hb) (hka : 0 < ka) (hkb : 0 < kb)
    (hne : kb - ka ≠ 0) (hne1 : (kb - ka) ^ 2 ≠ 0) :
    kb * deriv (fun kb ↦ log ha + 1 - ka * log (hb / ha) / (kb - ka)) kb = ka * kb * log (hb / ha) / (kb - ka) ^ 2 := by
  have hder : HasDerivAt (fun kb ↦ log ha + 1 - ka * log (hb / ha) / (kb - ka)) _ kb :=
    ((hasDerivAt_const _ (ka * log (hb / ha))).fun_div ((hasDerivAt_id' _).sub_const ka) hne).const_sub (log ha + 1)
  rw [hder.deriv]
  ring

end FilmStressAndWaferCurvatureDuring
